import Mathlib

/-!
# Escaping metal and ionised fraction in a high-power impulse sputtering discharge

Atoms are sputtered as neutrals and either escape the target region or are ionised. Ions either escape or return to the target, without recombining; escaped metal never returns.

In a two-state model with constant rates, u is the ionisation rate, v the neutral escape rate, and p and q the ion escape and return rates. yN and yI are the probabilities that an atom is still in the region as a neutral or an ion at time t after sputtering.

With ion return probability b and ionised fraction f of the escaping metal, the escaping fraction of sputtered metal is ef = (1 − b)/(1 − b + b·f), taken as given here.

For self-sputtering, z is the ionisation probability times b, and s the mean number of atoms sputtered per returned metal ion. Both are the same in every generation, with s·z < 1.
-/

open Real

namespace EscapingMetalAndIonisedFractionIn

/-- The neutral probability yN = exp(−(u + v)·t) has time derivative −(u + v)·yN, the loss by ionisation and escape. -/
theorem neutral_probability_satisfies_balance_equation (u v t yN : ℝ) (hu : 0 < u) (hv : 0 < v) (ht : 0 < t) (eyN : yN = exp ((-(u + v)) * t)) :
    deriv (fun t ↦ exp ((-(u + v)) * t)) t = (-(u + v)) * yN := by
  subst eyN
  have hder : HasDerivAt (fun t ↦ exp ((-(u + v)) * t)) _ t :=
    ((hasDerivAt_id' _).const_mul (-(u + v))).exp
  rw [hder.deriv]
  ring

/-- For p + q ≠ u + v, the ion probability yI = u·(exp(−(u + v)·t) − exp(−(p + q)·t))/(p + q − u − v) has time derivative u·yN − (p + q)·yI. This is the gain by ionisation minus the loss by escape and return. -/
theorem ion_probability_satisfies_balance_equation (u v p q t yI yN : ℝ) (hu : 0 < u) (hv : 0 < v) (hp : 0 < p) (hq : 0 < q) (ht : 0 < t)
    (hne : p + q - u - v ≠ 0)
    (eyI : yI = u * (exp ((-(u + v)) * t) - exp ((-(p + q)) * t)) / (p + q - u - v))
    (eyN : yN = exp ((-(u + v)) * t)) :
    deriv (fun t ↦ u * (exp ((-(u + v)) * t) - exp ((-(p + q)) * t)) / (p + q - u - v)) t = u * yN - (p + q) * yI := by
  subst eyN eyI
  have hder : HasDerivAt (fun t ↦ u * (exp ((-(u + v)) * t) - exp ((-(p + q)) * t)) / (p + q - u - v)) _ t :=
    ((((hasDerivAt_id' _).const_mul (-(u + v))).exp.fun_sub ((hasDerivAt_id' _).const_mul (-(p + q))).exp).const_mul u).div_const (p + q - u - v)
  rw [hder.deriv]
  field_simp
  ring

/-- At fixed return probability b, the derivative of the escaping fraction with respect to the ionised fraction f is −b·(1 − b)/(1 − b + b·f)². -/
theorem escaping_fraction_deriv_wrt_ionised_fraction (f b : ℝ) (hf : 0 < f) (hb : 0 < b) (hne : 1 - b + b * f ≠ 0)
    (hne1 : (1 - b + b * f) ^ 2 ≠ 0) :
    deriv (fun f ↦ (1 - b) / (1 - b + b * f)) f = (-b) * (1 - b) / (1 - b + b * f) ^ 2 := by
  have hder : HasDerivAt (fun f ↦ (1 - b) / (1 - b + b * f)) _ f :=
    (hasDerivAt_const _ (1 - b)).fun_div (((hasDerivAt_id' _).const_mul b).const_add (1 - b)) hne
  rw [hder.deriv]
  ring

/-- At fixed return probability b, the number of escaping ions per sputtered atom, f times the escaping fraction, has derivative (1 − b)²/(1 − b + b·f)² with respect to f. -/
theorem escaping_ions_deriv_wrt_ionised_fraction (f b : ℝ) (hf : 0 < f) (hb : 0 < b) (hne : 1 - b + b * f ≠ 0)
    (hne1 : (1 - b + b * f) ^ 2 ≠ 0) :
    deriv (fun f ↦ f * ((1 - b) / (1 - b + b * f))) f = (1 - b) ^ 2 / (1 - b + b * f) ^ 2 := by
  have hder : HasDerivAt (fun f ↦ f * ((1 - b) / (1 - b + b * f))) _ f :=
    (hasDerivAt_id' _).fun_mul ((hasDerivAt_const _ (1 - b)).fun_div (((hasDerivAt_id' _).const_mul b).const_add (1 - b)) hne)
  rw [hder.deriv]
  field_simp
  ring

/-- At fixed ionised fraction f, the derivative of the escaping fraction with respect to the return probability b is −f/(1 − b + b·f)². -/
theorem escaping_fraction_deriv_wrt_return_probability (f b : ℝ) (hf : 0 < f) (hb : 0 < b) (hne : 1 - b + b * f ≠ 0)
    (hne1 : (1 - b + b * f) ^ 2 ≠ 0) :
    deriv (fun b ↦ (1 - b) / (1 - b + b * f)) b = (-f) / (1 - b + b * f) ^ 2 := by
  have hder : HasDerivAt (fun b ↦ (1 - b) / (1 - b + b * f)) _ b :=
    ((hasDerivAt_id' _).const_sub 1).fun_div (((hasDerivAt_id' _).const_sub 1).fun_add ((hasDerivAt_id' _).mul_const f)) hne
  rw [hder.deriv]
  ring

/-- The naive estimate 1 − b·f minus the escaping fraction ef equals b²·f·(1 − f)/(1 − b + b·f). -/
theorem naive_estimate_minus_escaping_fraction (f b ef : ℝ) (hf : 0 < f) (hb : 0 < b) (hne : 1 - b + b * f ≠ 0)
    (eef : ef = (1 - b) / (1 - b + b * f)) :
    1 - b * f - ef = b ^ 2 * f * (1 - f) / (1 - b + b * f) := by
  subst eef
  field_simp
  ring

/-- The expression (1 − z)/(1 − s·z), for the number of escaping atoms per atom sputtered by ions other than returned metal ions, has derivative (s − 1)/(1 − s·z)² with respect to z at fixed self-sputtering yield s. -/
theorem self_sputtering_escape_deriv_wrt_returned_fraction (z s : ℝ) (hz : 0 < z) (hs : 0 < s) (hne : 1 - s * z ≠ 0) (hne1 : (1 - s * z) ^ 2 ≠ 0) :
    deriv (fun z ↦ (1 - z) / (1 - s * z)) z = (s - 1) / (1 - s * z) ^ 2 := by
  have hder : HasDerivAt (fun z ↦ (1 - z) / (1 - s * z)) _ z :=
    ((hasDerivAt_id' _).const_sub 1).fun_div (((hasDerivAt_id' _).const_mul s).const_sub 1) hne
  rw [hder.deriv]
  ring

end EscapingMetalAndIonisedFractionIn
